import Mathlib

/-!
# FIFO depth for a burst between two clock domains

A burst of Bx words enters an empty FIFO buffer, written at clock rate fw0 and read at rate fr0 < fw0; put ρ = fr0/fw0. The reader learns of writes after latency tf, the writer of reads after latency tb. For bursts lasting at least tf + tb, a continuous flow gives the depth estimate G = Bx(1 − ρ) + fr0(tf + tb).

In the clocked model, each side sees the other's word counter through an error-free synchroniser of sx register stages. The first read edge comes θ read periods after the first write edge, with 0 < θ ≤ 1. Without stalls, the writer knows of max{0, ⌈ρ(Bx − 1 − sx) − sx − θ⌉} reads at its last write. The variable x means θ in the first theorem and ρ in the derivative theorem. All variables are positive reals.
-/

open Real

namespace FifoDepthForABurstBetween

/-- At clock phase x, the burst length minus the unrounded count ρ(Bx − 1 − sx) − sx − x of reads known at the last write equals the depth estimate G with forward latency (sx + x)/fr0 and return latency (sx + 1)/fw0. -/
theorem burst_minus_unrounded_known_reads_eq_depth_estimate (fw0 fr0 Bx sx x : ℝ) (hfw0 : 0 < fw0) (hfr0 : 0 < fr0) (hBx : 0 < Bx) (hsx : 0 < sx)
    (hx : 0 < x) :
    Bx - (fr0 / fw0 * (Bx - 1 - sx) - sx - x) = Bx * (1 - fr0 / fw0) + fr0 * ((sx + x) / fr0 + (sx + 1) / fw0) := by
  field_simp
  ring

/-- With both latencies at their longest, (sx + 1)/fr0 and (sx + 1)/fw0, the depth estimate G equals Bx(1 − ρ) + (sx + 1)(1 + ρ). -/
theorem depth_estimate_at_longest_latencies (fw0 fr0 Bx sx : ℝ) (hfw0 : 0 < fw0) (hfr0 : 0 < fr0) (hBx : 0 < Bx) (hsx : 0 < sx) :
    Bx * (1 - fr0 / fw0) + fr0 * ((sx + 1) / fr0 + (sx + 1) / fw0) = Bx * (1 - fr0 / fw0) + (sx + 1) * (1 + fr0 / fw0) := by
  field_simp

/-- At fixed burst length Bx and rate ratio x, the worst-phase depth estimate Bx(1 − x) + (sx + 1)(1 + x) has derivative 1 + x with respect to the number of stages sx, treated as a real variable. -/
theorem worst_phase_depth_estimate_deriv_stages (Bx sx x : ℝ) (hBx : 0 < Bx) (hsx : 0 < sx) (hx : 0 < x) :
    deriv (fun sx ↦ Bx * (1 - x) + (sx + 1) * (1 + x)) sx = 1 + x := by
  have hder : HasDerivAt (fun sx ↦ Bx * (1 - x) + (sx + 1) * (1 + x)) _ sx :=
    (((hasDerivAt_id' _).add_const 1).mul_const (1 + x)).const_add (Bx * (1 - x))
  rw [hder.deriv]
  ring

/-- The depth estimate G minus the burst length Bx equals the read rate times the difference between the round-trip latency tf + tb and the burst duration Bx/fw0. -/
theorem depth_estimate_minus_burst_length (fw0 fr0 tf tb Bx : ℝ) (hfw0 : 0 < fw0) (hfr0 : 0 < fr0) (htf : 0 < tf) (htb : 0 < tb)
    (hBx : 0 < Bx) :
    Bx * (1 - fr0 / fw0) + fr0 * (tf + tb) - Bx = fr0 * (tf + tb - Bx / fw0) := by
  ring

end FifoDepthForABurstBetween
